import Mathlib

/-!
# Slope of the shadowed fraction on a scalloped via wall

The wall of a via consists of equal scallops, circular arcs cut into the wall and at most half a pitch deep, with cusps pointing into the via. Ions travel towards the wall in parallel straight lines, in a plane containing the via axis. Each scallop has a cusp above it, and neither the via mouth nor the opposite wall blocks the beam. A is the angle between the arc's tangent at a cusp and the via axis, and q is the angle between the beam and the axis, both in radians. For 0 < q < A, the shadowed fraction of a pitch, measured along the axis, is sin(A − q)·cos q / sin A. For q ≥ A there is no shadow.
-/

open Real

namespace SlopeOfTheShadowedFractionOn

/-- At q = 0, where the beam is parallel to the via axis, the derivative of the shadowed-fraction formula with respect to the beam angle q is −cot A. -/
theorem deriv_shadowed_fraction_formula_at_zero_angle (A : ℝ) (hA : 0 < A) (hne : sin A ≠ 0) :
    deriv (fun q ↦ sin (A - q) * cos q / sin A) 0 = (-cos A) / sin A := by
  have hder : HasDerivAt (fun q ↦ sin (A - q) * cos q / sin A) _ 0 :=
    (((hasDerivAt_id' _).const_sub A).sin.fun_mul (hasDerivAt_id' _).cos).div_const (sin A)
  rw [hder.deriv]
  norm_num

/-- At the shadow edge q = A, the derivative of the formula sin(A − q)·cos q / sin A with respect to the beam angle q is −cot A. -/
theorem deriv_shadowed_fraction_formula_at_shadow_edge (A : ℝ) (hA : 0 < A) (hne : sin A ≠ 0) :
    deriv (fun q ↦ sin (A - q) * cos q / sin A) A = (-cos A) / sin A := by
  have hder : HasDerivAt (fun q ↦ sin (A - q) * cos q / sin A) _ A :=
    (((hasDerivAt_id' _).const_sub A).sin.fun_mul (hasDerivAt_id' _).cos).div_const (sin A)
  rw [hder.deriv]
  norm_num

end SlopeOfTheShadowedFractionOn
